# Mallard's twinning law: the one shear that joins U to a rotated H U H across the mirror plane

A homogeneous deformation is a real \(n\times n\) matrix \(U\) acting on column vectors, and it is assumed invertible: the crystal isn't flattened to zero volume. The unit vector \(e\) is the normal of a plane in the undeformed crystal. For nonzero \(v\), the mirror in the plane normal to \(v\) is

\[ H_v = I - \frac{2}{|v|^2}\,v v^T , \qquad H = H_e = I - 2ee^T . \]

The variant related to \(U\) by the mirror is \(HUH\). The normal of the plane after deformation is along \(w = (U^{-1})^T e\), which is in general not a unit vector. A rotation is a matrix \(R\) with \(R^TR=I\) and \(\det R=1\).

## The shear and its rotation

With

\[ a = 2\left(\frac{w}{|w|^2} - Ue\right), \]

one has

\[ U + a e^T = R\,HUH, \qquad R = H_w H_e . \]

For this plane \(e\), no other vector \(b\) makes \(U+be^T\) a rotation times \(HUH\). The shear \(a\) vanishes exactly when \(e\) is an eigenvector of \(U^TU\).

A second solution has its shear along \(Ue\) (type II twins):

\[ U + (Ue)\,m^T = H_{Ue}H_e\,HUH, \qquad m = 2\left(e - \frac{U^TUe}{|Ue|^2}\right). \]

If \(m\neq0\), the unit normal of that twin plane is \(m/|m|\), with shear vector \(|m|\,Ue\).

## Building a twin boundary from a deformation matrix

One way to set up a coherent twinned bicrystal is to give its two halves homogeneous deformations that agree on the interface. Here they do: if \(e\cdot x=0\), then \((U+ae^T)x=Ux\). This supplies the starting geometry for an atomistic or continuum simulation, within a model of homogeneous deformation without atomic shuffles or interface relaxation. In NumPy:

```python
w = np.linalg.solve(U.T, e)
a = 2 * (w / (w @ w) - U @ e)
F = U + np.outer(a, e)
```

The vector `e` must be normalised first. If lattice vectors are stored as the rows of `A`, the deformed cell is `A @ F.T`.

For a check, take \(U=\mathrm{diag}(1,2)\) and \(e=(1,1)/\sqrt2\). Then \(a=\tfrac{3\sqrt2}{5}(1,-2)\), \(HUH=\mathrm{diag}(2,1)\), and

\[ U+ae^T=\begin{pmatrix}1.6&0.6\\-1.2&0.8\end{pmatrix}
=\begin{pmatrix}0.8&0.6\\-0.6&0.8\end{pmatrix}\begin{pmatrix}2&0\\0&1\end{pmatrix}. \]

## Derivation from two mirrors

**Mirrors.** Each \(H_v\) is symmetric, and

\[ H_v^2 = I - \frac{4}{|v|^2}vv^T + \frac{4}{|v|^4}v(v^Tv)v^T = I . \]

From \(\det(I+pq^T)=1+q\cdot p\) we get \(\det H_v=1-2=-1\). A product of two mirrors is therefore orthogonal with determinant \(1\), a rotation.

**Both laws.** For nonzero \(x\), \(H_e^2=I\) gives

\[ \begin{aligned} H_xH_e(H_eUH_e) &= H_xUH_e \\ &= U-2Ue\,e^T-\frac{2}{|x|^2}x(x^TU)+\frac{4(x^TUe)}{|x|^2}xe^T . \end{aligned} \]

Take \(x=w\). Since \(w^TU=e^TU^{-1}U=e^T\), the vector \(w\) is nonzero and \(w^TUe=1\). The last two terms add to \((2/|w|^2)\,we^T\), and the total is \(U+ae^T\).

Take \(x=Ue\), which is nonzero because \(U\) is invertible. Now \(x^TUe=|Ue|^2\), so the last term is \(4Ue\,e^T\), and the total is \(U+(Ue)m^T\).

**Uniqueness.** Suppose \(U+be^T=R'HUH\) for some rotation \(R'\). The left side is \(U(I+U^{-1}b\,e^T)\), with determinant \(\det U\,(1+w\cdot b)\); the right side has determinant \(\det U\). Hence \(w\cdot b=0\), and likewise \(w\cdot a=0\).

Apply both sheared deformations to \(U^{-1}y\). Rotations preserve length, so for every \(y\)

\[ |y+(w\cdot y)b|^2=|y+(w\cdot y)a|^2 . \]

Write \(s=|w|^2\) and \(d=b-a\). The choice \(y=w\) gives \(s^2|b|^2=s^2|a|^2\). The choice \(y=w+d\), for which \(w\cdot y=s\), gives

\[ 2s\,d\cdot b+s^2|b|^2=2s\,d\cdot a+s^2|a|^2 . \]

Subtracting leaves \(2s|d|^2=0\), so \(b=a\).

**Zero shear.** If \(a=0\), then \(Ue=w/|w|^2\), and multiplying by \(U^T\) gives \(U^TUe=e/|w|^2\). Conversely, \(U^TUe=\mu e\) gives \(Ue=\mu w\). Pairing with \(w\) gives \(1=\mu|w|^2\), so \(Ue=w/|w|^2\) and \(a=0\).

## The Lean file

```lean
import Mathlib

open Matrix

namespace MallardTwinning

noncomputable section

variable {n : Type*} [Fintype n] [DecidableEq n]

/-- The mirror reflection in the plane normal to `v`, for nonzero `v`;
for a unit vector it is `I - 2 v vᵀ`. -/
def mirror (v : n → ℝ) : Matrix n n ℝ := 1 - (2 / (v ⬝ᵥ v)) • vecMulVec v v

/-- A proper rotation: an orthogonal matrix of determinant one. -/
def IsRotation (R : Matrix n n ℝ) : Prop := Rᵀ * R = 1 ∧ R.det = 1

/-- The normal `w = (U⁻¹)ᵀ e` of the plane with normal `e` after the deformation `U`, for invertible
`U`. -/
def deformedNormal (U : Matrix n n ℝ) (e : n → ℝ) : n → ℝ := (U⁻¹)ᵀ *ᵥ e

/-- Mallard's shear vector `a = 2 (w / |w|² - U e)`, for invertible `U` and a unit vector `e`. -/
def twinShear (U : Matrix n n ℝ) (e : n → ℝ) : n → ℝ :=
  (2 : ℝ) • ((1 / (deformedNormal U e ⬝ᵥ deformedNormal U e)) • deformedNormal U e - U *ᵥ e)

omit [DecidableEq n] in
/-- The dyad `b eᵀ` sends `x` to `(e · x) b`. -/
theorem shear_apply (b e x : n → ℝ) : vecMulVec b e *ᵥ x = (e ⬝ᵥ x) • b := by
  ext i
  simp only [mulVec, dotProduct, vecMulVec_apply, Pi.smul_apply, smul_eq_mul, Finset.sum_mul]
  exact Finset.sum_congr rfl fun k _ => by ring

/-- Reflecting twice in the same plane restores the crystal. -/
theorem mirror_mul_self {v : n → ℝ} (hv : v ≠ 0) : mirror v * mirror v = 1 := by
  have hc : 2 / (v ⬝ᵥ v) * (v ⬝ᵥ v) = 2 :=
    div_mul_cancel₀ 2 (fun h => hv (dotProduct_self_eq_zero.mp h))
  have hP : vecMulVec v v * vecMulVec v v = vecMulVec ((v ⬝ᵥ v) • v) v := by
    rw [Matrix.mul_vecMulVec, shear_apply]
  unfold mirror
  generalize 2 / (v ⬝ᵥ v) = c at hc ⊢
  simp only [sub_mul, mul_sub, one_mul, mul_one, Matrix.smul_mul, Matrix.mul_smul, hP]
  ext i j
  simp only [Matrix.sub_apply, Matrix.smul_apply, vecMulVec_apply, Pi.smul_apply, smul_eq_mul]
  linear_combination (c * v i * v j) * hc

/-- Two successive mirror reflections make a proper rotation. -/
theorem mirror_mul_mirror_isRotation {u v : n → ℝ} (hu : u ≠ 0) (hv : v ≠ 0) :
    IsRotation (mirror u * mirror v) := by
  have ht : ∀ x : n → ℝ, (mirror x)ᵀ = mirror x := by
    intro x
    have h : (vecMulVec x x)ᵀ = vecMulVec x x := by
      ext i j
      simp only [transpose_apply, vecMulVec_apply, mul_comm]
    rw [mirror, transpose_sub, transpose_one, transpose_smul, h]
  -- each mirror has determinant -1
  have hd : ∀ x : n → ℝ, x ≠ 0 → (mirror x).det = -1 := by
    intro x hx
    have hc : 2 / (x ⬝ᵥ x) * (x ⬝ᵥ x) = 2 :=
      div_mul_cancel₀ 2 (fun h => hx (dotProduct_self_eq_zero.mp h))
    have h : mirror x = 1 + vecMulVec ((-(2 / (x ⬝ᵥ x))) • x) x := by
      ext i j
      simp only [mirror, Matrix.sub_apply, Matrix.add_apply, Matrix.smul_apply,
        vecMulVec_apply, Pi.smul_apply, smul_eq_mul]
      ring
    rw [h, vecMulVec_eq Unit, det_one_add_replicateCol_mul_replicateRow, dotProduct_smul,
      smul_eq_mul]
    linear_combination -hc
  constructor
  · rw [transpose_mul, ht, ht, mul_assoc, ← mul_assoc (mirror u), mirror_mul_self hu, one_mul,
      mirror_mul_self hv]
  · rw [det_mul, hd u hu, hd v hv]
    norm_num

/-- The twin variant `H U H`, turned by the mirrors of `e` and `x`, differs from `U` by
dyads built from `U e`, `x`, `e` and `xᵀ U`. -/
theorem rotated_variant (U : Matrix n n ℝ) (x : n → ℝ) {e : n → ℝ} (he : e ⬝ᵥ e = 1) :
    mirror x * mirror e * (mirror e * U * mirror e) =
      U - (2 : ℝ) • vecMulVec (U *ᵥ e) e - (2 / (x ⬝ᵥ x)) • vecMulVec x (x ᵥ* U)
        + (2 * (2 / (x ⬝ᵥ x)) * ((x ᵥ* U) ⬝ᵥ e)) • vecMulVec x e := by
  have he0 : e ≠ 0 := by
    rintro rfl
    simp at he
  have h1 : mirror x * U = U - (2 / (x ⬝ᵥ x)) • vecMulVec x (x ᵥ* U) := by
    rw [mirror, sub_mul, one_mul, Matrix.smul_mul, Matrix.vecMulVec_mul]
  have h2 : mirror e = 1 - (2 : ℝ) • vecMulVec e e := by
    rw [mirror, he, div_one]
  have h3 : mirror x * mirror e * (mirror e * U * mirror e) = mirror x * U * mirror e := by
    calc _ = mirror x * (mirror e * mirror e) * U * mirror e := by simp only [mul_assoc]
      _ = _ := by rw [mirror_mul_self he0, mul_one]
  rw [h3, h1, h2]
  simp only [mul_sub, sub_mul, mul_one, Matrix.mul_smul, Matrix.smul_mul]
  simp only [Matrix.mul_vecMulVec, shear_apply]
  ext i j
  simp only [Matrix.sub_apply, Matrix.add_apply, Matrix.smul_apply, vecMulVec_apply,
    Pi.smul_apply, smul_eq_mul]
  ring

/-- The deformed normal is nonzero, and `U` pulls it back to the original normal. -/
theorem deformedNormal_spec {U : Matrix n n ℝ} (hU : IsUnit U.det) {e : n → ℝ}
    (he : e ⬝ᵥ e = 1) : deformedNormal U e ≠ 0 ∧ deformedNormal U e ᵥ* U = e := by
  have h : deformedNormal U e ᵥ* U = e := by
    rw [← mulVec_transpose, deformedNormal, mulVec_mulVec, ← transpose_mul,
      nonsing_inv_mul U hU, transpose_one, one_mulVec]
  refine ⟨fun h0 => ?_, h⟩
  rw [h0, zero_vecMul] at h
  rw [← h] at he
  simp at he

/-- **Mallard's twinning law.** For invertible `U` and a unit vector `e`, the sum `U + a eᵀ` is the
mirror-related variant `H U H` turned by an explicit proper rotation. -/
theorem mallard_law {U : Matrix n n ℝ} (hU : IsUnit U.det) {e : n → ℝ} (he : e ⬝ᵥ e = 1) :
    IsRotation (mirror (deformedNormal U e) * mirror e) ∧
    U + vecMulVec (twinShear U e) e =
      mirror (deformedNormal U e) * mirror e * (mirror e * U * mirror e) := by
  obtain ⟨hw, hwU⟩ := deformedNormal_spec hU he
  have he0 : e ≠ 0 := by
    rintro rfl
    simp at he
  refine ⟨mirror_mul_mirror_isRotation hw he0, ?_⟩
  rw [rotated_variant U _ he, hwU, he]
  ext i j
  simp only [twinShear, Matrix.sub_apply, Matrix.add_apply, Matrix.smul_apply, vecMulVec_apply,
    Pi.sub_apply, Pi.smul_apply, smul_eq_mul]
  ring

/-- The companion law (type II twins): the shear is along `U e`, and the normal of the twin
plane is along `e - Uᵀ U e / |U e|²` whenever that vector is nonzero. -/
theorem type_two_law {U : Matrix n n ℝ} (hU : IsUnit U.det) {e : n → ℝ} (he : e ⬝ᵥ e = 1) :
    IsRotation (mirror (U *ᵥ e) * mirror e) ∧
    U + vecMulVec (U *ᵥ e)
        ((2 : ℝ) • (e - (1 / ((U *ᵥ e) ⬝ᵥ (U *ᵥ e))) • (Uᵀ *ᵥ (U *ᵥ e)))) =
      mirror (U *ᵥ e) * mirror e * (mirror e * U * mirror e) := by
  have he0 : e ≠ 0 := by
    rintro rfl
    simp at he
  have hy : U *ᵥ e ≠ 0 := by
    intro h
    apply he0
    rw [← one_mulVec e, ← nonsing_inv_mul U hU, ← mulVec_mulVec, h, mulVec_zero]
  refine ⟨mirror_mul_mirror_isRotation hy he0, ?_⟩
  have hc : 2 / ((U *ᵥ e) ⬝ᵥ (U *ᵥ e)) * ((U *ᵥ e) ⬝ᵥ (U *ᵥ e)) = 2 :=
    div_mul_cancel₀ 2 (fun h => hy (dotProduct_self_eq_zero.mp h))
  rw [rotated_variant U _ he, ← dotProduct_mulVec, mulVec_transpose]
  ext i j
  simp only [Matrix.sub_apply, Matrix.add_apply, Matrix.smul_apply, vecMulVec_apply,
    Pi.sub_apply, Pi.smul_apply, smul_eq_mul]
  linear_combination (-2 * (U *ᵥ e) i * e j) * hc

/-- Any shear that joins `U` to its rotated mirror variant across the plane `e` is parallel
to the deformed plane. -/
theorem shear_in_plane {U R : Matrix n n ℝ} (hU : IsUnit U.det) {e b : n → ℝ}
    (he : e ⬝ᵥ e = 1) (hR : IsRotation R)
    (h : U + vecMulVec b e = R * (mirror e * U * mirror e)) :
    deformedNormal U e ⬝ᵥ b = 0 := by
  have he0 : e ≠ 0 := by
    rintro rfl
    simp at he
  have hH : (mirror e).det * (mirror e).det = 1 := by
    rw [← det_mul, mirror_mul_self he0, det_one]
  have hf : U + vecMulVec b e = U * (1 + vecMulVec (U⁻¹ *ᵥ b) e) := by
    rw [mul_add, mul_one, Matrix.mul_vecMulVec, mulVec_mulVec, mul_nonsing_inv U hU, one_mulVec]
  -- compare the volumes of the two cells
  have hd := congrArg Matrix.det h
  rw [hf, det_mul, vecMulVec_eq Unit, det_one_add_replicateCol_mul_replicateRow,
    dotProduct_mulVec, ← mulVec_transpose, det_mul, det_mul, det_mul, hR.2] at hd
  change U.det * (1 + deformedNormal U e ⬝ᵥ b) = _ at hd
  apply mul_left_cancel₀ hU.ne_zero
  linear_combination hd + U.det * hH

/-- Mallard's shear is the only one: `U + b eᵀ` is a rotated copy of the variant `H U H`
exactly when `b` is Mallard's vector. -/
theorem mallard_iff {U : Matrix n n ℝ} (hU : IsUnit U.det) {e : n → ℝ} (he : e ⬝ᵥ e = 1)
    (b : n → ℝ) :
    (∃ R, IsRotation R ∧ U + vecMulVec b e = R * (mirror e * U * mirror e)) ↔
      b = twinShear U e := by
  obtain ⟨hS, hSa⟩ := mallard_law hU he
  refine ⟨?_, fun h => ⟨_, hS, h ▸ hSa⟩⟩
  rintro ⟨R, hR, hRb⟩
  have hb := shear_in_plane hU he hR hRb
  have ha := shear_in_plane hU he hS hSa
  have hw := (deformedNormal_spec hU he).1
  -- rotations keep lengths, so both sheared crystals have the same metric
  have hrot : ∀ Q : Matrix n n ℝ, IsRotation Q → ∀ x, (Q *ᵥ x) ⬝ᵥ (Q *ᵥ x) = x ⬝ᵥ x := by
    intro Q hQ x
    rw [dotProduct_mulVec, ← mulVec_transpose, mulVec_mulVec, hQ.1, one_mulVec]
  have hlen : ∀ Q : Matrix n n ℝ, IsRotation Q → ∀ (K : Matrix n n ℝ) (x : n → ℝ),
      ((Q * K) *ᵥ x) ⬝ᵥ ((Q * K) *ᵥ x) = (K *ᵥ x) ⬝ᵥ (K *ᵥ x) := by
    intro Q hQ K x
    rw [← mulVec_mulVec, hrot Q hQ]
  have hact : ∀ c y : n → ℝ, (U + vecMulVec c e) *ᵥ (U⁻¹ *ᵥ y) =
      y + (deformedNormal U e ⬝ᵥ y) • c := by
    intro c y
    rw [add_mulVec, shear_apply, mulVec_mulVec, mul_nonsing_inv U hU, one_mulVec,
      dotProduct_mulVec, ← mulVec_transpose, deformedNormal]
  have hn : ∀ y : n → ℝ,
      (y + (deformedNormal U e ⬝ᵥ y) • b) ⬝ᵥ (y + (deformedNormal U e ⬝ᵥ y) • b) =
      (y + (deformedNormal U e ⬝ᵥ y) • twinShear U e) ⬝ᵥ
        (y + (deformedNormal U e ⬝ᵥ y) • twinShear U e) := by
    intro y
    rw [← hact, ← hact, hRb, hSa, hlen R hR, hlen _ hS]
  generalize twinShear U e = a at ha hn ⊢
  generalize deformedNormal U e = w at hb ha hw hn
  have hb' : b ⬝ᵥ w = 0 := by rw [dotProduct_comm, hb]
  have ha' : a ⬝ᵥ w = 0 := by rw [dotProduct_comm, ha]
  have hab := dotProduct_comm a b
  -- test the metric on w and on w + (b - a)
  have h0 := hn w
  have h1 := hn (w + (b - a))
  simp only [dotProduct_add, add_dotProduct, dotProduct_sub, sub_dotProduct, dotProduct_smul,
    smul_dotProduct, smul_eq_mul, hb, ha, hb', ha', hab] at h0 h1
  have hs : w ⬝ᵥ w ≠ 0 := fun h => hw (dotProduct_self_eq_zero.mp h)
  apply sub_eq_zero.mp
  apply dotProduct_self_eq_zero.mp
  apply mul_left_cancel₀ hs
  simp only [dotProduct_sub, sub_dotProduct, hab]
  linear_combination (h1 - h0) / 2

/-- Mallard's shear vanishes exactly when `e` is an eigenvector of the metric `Uᵀ U`. -/
theorem twinShear_eq_zero_iff {U : Matrix n n ℝ} (hU : IsUnit U.det) {e : n → ℝ}
    (he : e ⬝ᵥ e = 1) : twinShear U e = 0 ↔ ∃ μ : ℝ, Uᵀ *ᵥ (U *ᵥ e) = μ • e := by
  obtain ⟨hw, hwU⟩ := deformedNormal_spec hU he
  constructor
  · intro h
    have h' := sub_eq_zero.mp ((smul_eq_zero.mp h).resolve_left two_ne_zero)
    exact ⟨_, by rw [← h', mulVec_smul, mulVec_transpose, hwU]⟩
  · rintro ⟨μ, hμ⟩
    have h1 : U *ᵥ e = μ • deformedNormal U e := by
      calc U *ᵥ e = (U⁻¹)ᵀ *ᵥ (Uᵀ *ᵥ (U *ᵥ e)) := by
            rw [mulVec_mulVec (U *ᵥ e), ← transpose_mul, mul_nonsing_inv U hU, transpose_one,
              one_mulVec]
        _ = μ • deformedNormal U e := by rw [hμ, mulVec_smul, deformedNormal]
    -- pairing with w fixes the eigenvalue
    have h2 : μ * (deformedNormal U e ⬝ᵥ deformedNormal U e) = 1 := by
      rw [← smul_eq_mul, ← dotProduct_smul, ← h1, dotProduct_mulVec, hwU, he]
    have hs : deformedNormal U e ⬝ᵥ deformedNormal U e ≠ 0 :=
      fun h => hw (dotProduct_self_eq_zero.mp h)
    rw [twinShear, h1, ← eq_div_of_mul_eq hs h2, sub_self, smul_zero]

end

end MallardTwinning
```

```lean
#print axioms MallardTwinning.type_two_law
#print axioms MallardTwinning.shear_in_plane
#print axioms MallardTwinning.mallard_iff
#print axioms MallardTwinning.twinShear_eq_zero_iff
```

```
'MallardTwinning.type_two_law' depends on axioms: [propext, Classical.choice, Quot.sound]
'MallardTwinning.shear_in_plane' depends on axioms: [propext, Classical.choice, Quot.sound]
'MallardTwinning.mallard_iff' depends on axioms: [propext, Classical.choice, Quot.sound]
'MallardTwinning.twinShear_eq_zero_iff' depends on axioms: [propext, Classical.choice, Quot.sound]
```

## How the Lean statements and proofs correspond

The index type `n` is any finite type, so the dimension is arbitrary. `vecMulVec b e` is \(be^T\), `⬝ᵥ` is the dot product, and `U *ᵥ e` and `x ᵥ* U` are \(Ue\) and \(x^TU\). The hypotheses `IsUnit U.det` and `e ⬝ᵥ e = 1` say that \(U\) is invertible and \(e\) is a unit vector. `deformedNormal U e` is \(w\), and `twinShear U e` is \(a\).

`mallard_law` states that the explicit product of mirrors is a rotation and that the identity holds. `type_two_law` does the same for the companion solution. `mallard_iff` says that a suitable rotation exists for \(b\) if and only if \(b=a\), and `twinShear_eq_zero_iff` is the eigenvector criterion.

The proofs follow the derivation:

- `mirror_mul_self` and `mirror_mul_mirror_isRotation` establish the mirror algebra, using Mathlib's determinant formula for a rank-one update.
- `shear_apply` evaluates \(be^T\) on a vector, and `rotated_variant` is the expansion for general \(x\). In the two laws, `ext i j` reduces the matrix equation to entries, which `ring` or `linear_combination` closes.
- `deformedNormal_spec` supplies \(w\neq0\) and \(w^TU=e^T\).
- `shear_in_plane` is the determinant comparison. Within `mallard_iff`, `hn` is the equality of lengths, `h0` and `h1` are its instances at the two test vectors, and the final `linear_combination (h1 - h0) / 2` is the subtraction.

## One plane, exact arithmetic, proper rotations

Uniqueness is for the shear at the fixed normal \(e\). The file doesn't classify all planes on which \(U\) and a rotated \(HUH\) can meet, so it doesn't show that the type I and type II solutions exhaust them.

Nor does it involve a lattice or a point group. Whether \(HUH\) is a physical variant of a given parent crystal depends on the parent's symmetry, which the user must check. The numbers are exact reals, so rounding error for a nearly singular \(U\) isn't bounded, and nothing is said about the energy of the boundary.

The determinant condition in `IsRotation` matters. Had the statement allowed any orthogonal \(R\), uniqueness would fail: \(b=-2Ue\) gives \(U+be^T=UH=H(HUH)\), which folds the crystal back across the plane. A code that tests only \(R^TR=I\) would accept this solution too, so it should also test the sign of \(\det R\).
